import Mathlib

/-!
# Energy balance and reflectance of an absorption-free wafer

Light from air falls at normal incidence on a plane-parallel wafer whose front face may carry a thin film. Waves that have made different numbers of round trips in the wafer do not interfere, so their energy fluxes add. Nothing is absorbed in the film, the wafer or the back face.

The symbol p is the fraction of the flux reflected at the front face, including any film. It is the same for light from air and from inside the wafer, and the front transmits the fraction 1 − p in either direction. Rb is the fraction of the flux reflected at the back face for light from inside.

For unit incident flux, the flux balance gives the total reflectance p + (1 − p)²·Rb/(1 − p·Rb) and the total transmittance (1 − p)(1 − Rb)/(1 − p·Rb). For a bare wafer, both faces have the same reflectance, Rb = p.
-/

open Real

namespace EnergyBalanceAndReflectanceOfAn

/-- The total reflectance and the total transmittance of the absorption-free wafer add up to 1. -/
theorem reflectance_add_transmittance_eq_one (Rb p : ℝ) (hRb : 0 < Rb) (hp : 0 < p) (hne : 1 - p * Rb ≠ 0) :
    p + (1 - p) ^ 2 * Rb / (1 - p * Rb) + (1 - p) * (1 - Rb) / (1 - p * Rb) = 1 := by
  field_simp
  ring

/-- For a bare wafer with reflectance p at each face, the total reflectance equals 2p/(1 + p). -/
theorem bare_wafer_reflectance (p : ℝ) (hp : 0 < p) (hne : 1 - p ^ 2 ≠ 0) :
    p + (1 - p) ^ 2 * p / (1 - p ^ 2) = 2 * p / (1 + p) := by
  field_simp
  ring

end EnergyBalanceAndReflectanceOfAn
